import Mathlib

/-!
# Temperature dependence of precursor-mediated sticking of Cl₂ on bare Ge(100)

In a model of Cl₂ arriving at bare Ge(100), a molecule is first trapped in a molecular precursor state at the surface temperature T. It then either desorbs or dissociates into chemisorbed chlorine, which stays put. Both rates have Arrhenius form, with temperature-independent prefactors and with energies measured from the bottom of the precursor well.

Here nu is the desorption prefactor divided by the dissociation prefactor, D is the desorption energy minus the dissociation barrier, and kk is the Boltzmann constant. The fraction of trapped molecules that eventually dissociate is f, taken at temperature T. The initial sticking probability is the trapping probability times this fraction. Where g appears, the trapping probability is exp(−g·T), so g is the rate at which its logarithm falls per unit of temperature.
-/

open Real

namespace TemperatureDependenceOfPrecursorMediatedSticking

/-- The derivative with respect to temperature of the logarithm of the fraction of trapped molecules that dissociate is −(1 − f)·D/(kk·T²). -/
theorem log_deriv_dissociating_fraction (nu kk T D f : ℝ) (hnu : 0 < nu) (hkk : 0 < kk) (hT : 0 < T)
    (ef : f = 1 / (1 + nu * exp ((-D) / (kk * T)))) :
    deriv (fun T ↦ log (1 / (1 + nu * exp ((-D) / (kk * T))))) T = (-(1 - f)) * D / (kk * T ^ 2) := by
  subst ef
  have hder : HasDerivAt (fun T ↦ log (1 / (1 + nu * exp ((-D) / (kk * T))))) _ T :=
    ((hasDerivAt_const _ 1).fun_div ((((hasDerivAt_const _ (-D)).fun_div ((hasDerivAt_id' _).const_mul kk) (by positivity)).exp.const_mul nu).const_add 1) (by positivity)).log (by positivity)
  rw [hder.deriv]
  field_simp
  ring

/-- If the trapping probability is exp(−g·T) with g > 0, the derivative with respect to temperature of the logarithm of the initial sticking probability is −g − (1 − f)·D/(kk·T²). -/
theorem log_deriv_sticking_with_exponential_trapping (nu kk T g D f : ℝ) (hnu : 0 < nu) (hkk : 0 < kk) (hT : 0 < T) (hg : 0 < g)
    (ef : f = 1 / (1 + nu * exp ((-D) / (kk * T)))) :
    deriv (fun T ↦ log (exp ((-g) * T) * (1 / (1 + nu * exp ((-D) / (kk * T)))))) T = (-g) - (1 - f) * D / (kk * T ^ 2) := by
  subst ef
  have hder : HasDerivAt (fun T ↦ log (exp ((-g) * T) * (1 / (1 + nu * exp ((-D) / (kk * T)))))) _ T :=
    (((hasDerivAt_id' _).const_mul (-g)).exp.fun_mul ((hasDerivAt_const _ 1).fun_div ((((hasDerivAt_const _ (-D)).fun_div ((hasDerivAt_id' _).const_mul kk) (by positivity)).exp.const_mul nu).const_add 1) (by positivity))).log (by positivity)
  rw [hder.deriv]
  field_simp
  ring

end TemperatureDependenceOfPrecursorMediatedSticking
